import Mathlib

/-!
# Centre-of-mass velocities in a two-body collision

A particle of mass ma strikes a particle of mass mb at rest, as when an Au ion hits an Al atom, and particles of masses mc and md emerge. The motion is nonrelativistic, momentum and energy are conserved, and the total mass is M = ma + mb = mc + md. Ea is the kinetic energy in the centre-of-mass (CM) frame before the collision. Eb is that energy afterwards, equal to Ea plus the energy release. All masses and both energies are positive.

The centre of mass moves through the laboratory with speed V, where V² = 2·ma·Ea/(mb·M). In the CM frame, the particle of mass mc leaves with speed u and its partner, by momentum conservation, with speed (mc/md)·u. The ratio g = V/u relates the first outgoing particle's CM angle θ to its laboratory angle θL through tan θL = sin θ/(cos θ + g).
-/

open Real

namespace CentreOfMassVelocitiesInA

/-- With u² = 2·md·Eb/(mc·(mc + md)), the CM kinetic energies of the outgoing particles, mc·u²/2 and md·(mc/md)²·u²/2, add up to Eb. -/
theorem outgoing_cm_kinetic_energies_sum_to_final_energy (mc md Eb : ℝ) (hmc : 0 < mc) (hmd : 0 < md) (hEb : 0 < Eb) :
    (mc / 2 + md * (mc / md) ^ 2 / 2) * 2 * md * Eb / (mc * (mc + md)) = Eb := by
  field_simp
  ring

/-- With V² = 2·ma·Ea/(mb·M), u² = 2·md·Eb/(mc·M) and M = ma + mb, the ratio g² = V²/u² equals ma·mc·Ea/(mb·md·Eb). -/
theorem squared_ratio_of_cm_speed_to_outgoing_speed (ma mb mc md Ea Eb : ℝ) (hma : 0 < ma) (hmb : 0 < mb) (hmc : 0 < mc) (hmd : 0 < md)
    (hEa : 0 < Ea) (hEb : 0 < Eb) :
    2 * ma * Ea / (mb * (ma + mb)) / (2 * md * Eb / (mc * (ma + mb))) = ma * mc * Ea / (mb * md * Eb) := by
  field_simp

end CentreOfMassVelocitiesInA
